import Mathlib

/-!
# Delay of a wire divided by repeaters

A wire of length LL, with resistance rr and capacitance cc per unit length, is cut into kk equal segments; kk is treated as a positive real number. Each segment is driven by an inverter of size hh with resistance Rs/hh, input capacitance hh·Cs and output capacitance pp·hh·Cs, and is loaded at its far end by an input capacitance hh·Cs. Thus Rs and Cs are the resistance and input capacitance of an inverter of size 1, and pp is the ratio of output to input capacitance.

The delay model is a premise: aa weights each product that contains a lumped resistance or a lumped load, and bb weights the product of a segment's own resistance and capacitance. The delay of one segment is stage, and Tk = kk·stage is the delay of the whole line.
-/

open Real

namespace DelayOfAWireDividedBy

/-- The delay of the whole line is the sum of a part proportional to the number of segments, a part proportional to the line length and independent of the number of segments, and a wire part bb·rr·cc·LL²/kk. -/
theorem total_delay_of_segmented_line (Rs Cs rr cc hh LL pp aa bb kk stage Tk : ℝ) (hRs : 0 < Rs) (hCs : 0 < Cs) (hrr : 0 < rr)
    (hcc : 0 < cc) (hhh : 0 < hh) (hLL : 0 < LL) (hpp : 0 < pp) (haa : 0 < aa) (hbb : 0 < bb)
    (hkk : 0 < kk)
    (estage : stage = aa * (Rs / hh) * (pp * hh * Cs + cc * LL / kk + hh * Cs) + bb * rr * cc * (LL / kk) ^ 2 + aa * rr * (LL / kk) * hh * Cs)
    (eTk : Tk = kk * stage) :
    Tk = kk * aa * Rs * Cs * (1 + pp) + aa * (Rs * cc / hh + rr * hh * Cs) * LL + bb * rr * cc * LL ^ 2 / kk := by
  subst eTk estage
  field_simp
  ring

/-- Going from kk to kk + 1 segments at the same inverter size changes the delay of the whole line by aa·Rs·Cs·(1 + pp) − bb·rr·cc·LL²/(kk·(kk + 1)). -/
theorem delay_change_from_one_more_segment (Rs Cs rr cc hh LL pp aa bb kk stage Tk : ℝ) (hRs : 0 < Rs) (hCs : 0 < Cs) (hrr : 0 < rr)
    (hcc : 0 < cc) (hhh : 0 < hh) (hLL : 0 < LL) (hpp : 0 < pp) (haa : 0 < aa) (hbb : 0 < bb)
    (hkk : 0 < kk)
    (estage : stage = aa * (Rs / hh) * (pp * hh * Cs + cc * LL / kk + hh * Cs) + bb * rr * cc * (LL / kk) ^ 2 + aa * rr * (LL / kk) * hh * Cs)
    (eTk : Tk = kk * stage) :
    (kk + 1) * (aa * (Rs / hh) * (pp * hh * Cs + cc * LL / (kk + 1) + hh * Cs) + bb * rr * cc * (LL / (kk + 1)) ^ 2 + aa * rr * (LL / (kk + 1)) * hh * Cs) - Tk = aa * Rs * Cs * (1 + pp) - bb * rr * cc * LL ^ 2 / (kk * (kk + 1)) := by
  subst eTk estage
  field_simp
  ring

end DelayOfAWireDividedBy
